import Mathlib

/-!
# Missing rotational levels of CS₂: exchange signs and line positions

¹²C³²S₂ is modelled as a rigid S–C–S rotor with levels B·J(J+1) in wavenumbers, with the same rotational constant B in every vibrational state. J is the rotational quantum number, treated as real. The wave function must be symmetric under exchange of the spin-zero sulfur nuclei, so in Σ states J advances in steps of 2.

Exchange reverses the unit vector n = (nx, ny, nz) pointing from one sulfur nucleus to the other. Measured from their midpoint, u = (ux, uy, uz) is the carbon position, and r₁ = (x1, y1, z1), r₂ = (x2, y2, z2) are electron positions. chiU = n·u and chiG = n·(r₁×r₂) are sample wave-function factors of symmetry Σu⁺ and Σg⁻.

Raman scattering involves P₂ = (3cos²θ − 1)/2, with cos θ = nz and z the polarization axis. M is the angular-momentum projection on z.
-/

open Real

namespace MissingRotationalLevelsOfCsExchange

/-- For nonzero denominators, 3/2 times the sum of (J+1)²/((2J+1)(2J+3)) and J²/((2J−1)(2J+1)), minus 1/2, equals J(J+1)/((2J−1)(2J+3)). The two summands are the squared M = 0 matrix elements of cos θ from J to J+1 and to J−1, and the result is the diagonal element of P₂. -/
theorem diagonal_p2_element_closed_form (J : ℝ) (hne : (2 * J + 1) * (2 * J + 3) ≠ 0) (hne1 : (2 * J - 1) * (2 * J + 1) ≠ 0)
    (hne2 : (2 * J - 1) * (2 * J + 3) ≠ 0) :
    3 / 2 * ((J + 1) ^ 2 / ((2 * J + 1) * (2 * J + 3)) + J ^ 2 / ((2 * J - 1) * (2 * J + 1))) - 1 / 2 = J * (J + 1) / ((2 * J - 1) * (2 * J + 3)) := by
  grind

/-- The Σu⁺ factor n·u, which belongs to one quantum of the antisymmetric stretch, changes sign when n is reversed. -/
theorem sigma_u_plus_factor_odd_under_exchange (nx ny nz ux uy uz chiU : ℝ) (echiU : chiU = nx * ux + ny * uy + nz * uz) :
    (-nx) * ux + (-ny) * uy + (-nz) * uz = -chiU := by
  subst echiU
  ring

/-- The Σg⁻ factor n·(r₁×r₂) changes sign when n is reversed. -/
theorem sigma_g_minus_factor_odd_under_exchange (nx ny nz x1 y1 z1 x2 y2 z2 chiG : ℝ)
    (echiG : chiG = nx * (y1 * z2 - z1 * y2) + ny * (z1 * x2 - x1 * z2) + nz * (x1 * y2 - y1 * x2)) :
    (-nx) * (y1 * z2 - z1 * y2) + (-ny) * (z1 * x2 - x1 * z2) + (-nz) * (x1 * y2 - y1 * x2) = -chiG := by
  subst echiG
  ring

/-- The Σu⁻ factor, the product of n·u and n·(r₁×r₂), is unchanged when n is reversed. -/
theorem sigma_u_minus_factor_even_under_exchange (nx ny nz ux uy uz x1 y1 z1 x2 y2 z2 chiG chiU : ℝ)
    (echiG : chiG = nx * (y1 * z2 - z1 * y2) + ny * (z1 * x2 - x1 * z2) + nz * (x1 * y2 - y1 * x2))
    (echiU : chiU = nx * ux + ny * uy + nz * uz) :
    ((-nx) * ux + (-ny) * uy + (-nz) * uz) * ((-nx) * (y1 * z2 - z1 * y2) + (-ny) * (z1 * x2 - x1 * z2) + (-nz) * (x1 * y2 - y1 * x2)) = chiU * chiG := by
  subst echiU echiG
  ring

/-- The level difference for the Stokes Raman line J → J+2 is 4J + 6, in units of B. -/
theorem stokes_shift_eq_four_j_add_six (J : ℝ) :
    (J + 2) * (J + 3) - J * (J + 1) = 4 * J + 6 := by
  ring

/-- The infrared line R(J), J → J+1, is offset from the band origin by the rotational level difference 2(J+1), in units of B. -/
theorem r_branch_offset_eq_two_mul_j_add_one (J : ℝ) :
    (J + 1) * (J + 2) - J * (J + 1) = 2 * (J + 1) := by
  ring

/-- The infrared line P(J), J → J−1, is offset from the band origin by the rotational level difference −2J, in units of B. -/
theorem p_branch_offset_eq_neg_two_j (J : ℝ) :
    (J - 1) * J - J * (J + 1) = (-2) * J := by
  ring

/-- The Stokes shifts of the lines starting from J+2 and from J differ by 8, in units of B. -/
theorem raman_spacing_eq_eight_for_alternate_levels (J : ℝ) :
    4 * (J + 2) + 6 - (4 * J + 6) = 8 := by
  ring

end MissingRotationalLevelsOfCsExchange
